import Mathlib

/-!
# Floating-gate transistor as a current source: coupling, conductances and the gain sP/sD

A p-channel floating-gate transistor has source and body at potential vs. Its floating gate, at potential vf, holds the fixed signed charge qq and couples to control gate, drain, source and body through constant positive capacitances sP, sD, sS, sB, with sum sT. The voltages vg, vd, uu are the source potential minus the control-gate, drain and floating-gate potentials; ww is an increase of vd.

The saturation current is assumed to depend on uu alone: isq = (kk/2)(uu−vt)² (square law), iex = kk·exp(uu/ue) (exponential law), or igen = kk·ln²(1+exp(uu/ue)). Here kk is a positive constant, vt the threshold magnitude, ue a voltage scale. The overdrive is uu−vt; vzero is its value at vd = 0. Transconductance and output conductance are the current's partial derivatives with respect to vg and vd. The square-law Early voltage is va = (uu−vt)/(2·sD/sT).
-/

open Real

namespace FloatingGateTransistorAsACurrent

/-- If vf is the capacitance-weighted mean of the four terminal potentials plus qq/sT, the charges that the four capacitors place on the floating gate add up to qq. -/
theorem floating_gate_potential_satisfies_charge_balance (sP sD sS sB vg vd vs qq sT vf : ℝ) (hsP : 0 < sP) (hsD : 0 < sD) (hsS : 0 < sS)
    (hsB : 0 < sB) (hvg : 0 < vg) (hvd : 0 < vd) (hvs : 0 < vs)
    (esT : sT = sP + sD + sS + sB)
    (evf : vf = (sP * (vs - vg) + sD * (vs - vd) + sS * vs + sB * vs + qq) / sT) :
    sP * (vf - (vs - vg)) + sD * (vf - (vs - vd)) + sS * (vf - vs) + sB * (vf - vs) = qq := by
  subst evf esT
  field_simp
  ring

/-- With the body at the source potential, the voltage vs − vf from source to floating gate equals (sP/sT)·vg + (sD/sT)·vd − qq/sT. -/
theorem source_to_floating_gate_voltage (sP sD sS sB vg vd vs qq sT uu vf : ℝ) (hsP : 0 < sP) (hsD : 0 < sD) (hsS : 0 < sS)
    (hsB : 0 < sB) (hvg : 0 < vg) (hvd : 0 < vd) (hvs : 0 < vs)
    (esT : sT = sP + sD + sS + sB) (euu : uu = sP / sT * vg + sD / sT * vd - qq / sT)
    (evf : vf = (sP * (vs - vg) + sD * (vs - vd) + sS * vs + sB * vs + qq) / sT) :
    vs - vf = uu := by
  subst evf euu esT
  field_simp
  ring

/-- For the current law kk·ln²(1 + exp(uu/ue)), raising vd by a finite step ww and lowering vg by ww·sD/sP leaves the current unchanged. -/
theorem gate_step_compensates_drain_step (sP sD sS sB vg vd kk ue ww qq sT uu igen : ℝ) (hsP : 0 < sP) (hsD : 0 < sD)
    (hsS : 0 < sS) (hsB : 0 < sB) (hvg : 0 < vg) (hvd : 0 < vd) (hkk : 0 < kk) (hue : 0 < ue)
    (hww : 0 < ww) (esT : sT = sP + sD + sS + sB)
    (euu : uu = sP / sT * vg + sD / sT * vd - qq / sT)
    (eigen : igen = kk * (log (1 + exp (uu / ue))) ^ 2) :
    kk * (log (1 + exp ((sP / (sP + sD + sS + sB) * (vg - ww * sD / sP) + sD / (sP + sD + sS + sB) * (vd + ww) - qq / (sP + sD + sS + sB)) / ue))) ^ 2 = igen := by
  subst eigen euu esT
  field_simp
  ring

/-- At vd = vzero/(1 − sD/sT) the overdrive equals vd, which is the condition for the saturation boundary of the square law. -/
theorem overdrive_equals_drain_voltage_at_saturation_boundary (sP sD sS sB vg vt qq sT vzero : ℝ) (hsP : 0 < sP) (hsD : 0 < sD) (hsS : 0 < sS)
    (hsB : 0 < sB) (hvg : 0 < vg) (hvt : 0 < vt) (hne : 1 - sD / sT ≠ 0)
    (esT : sT = sP + sD + sS + sB) (evzero : vzero = sP / sT * vg - qq / sT - vt) :
    sP / (sP + sD + sS + sB) * vg + sD / (sP + sD + sS + sB) * (vzero / (1 - sD / sT)) - qq / (sP + sD + sS + sB) - vt = vzero / (1 - sD / sT) := by
  subst evzero esT
  grind

/-- At vd = −vzero/(sD/sT) the voltage from source to floating gate equals the threshold vt. -/
theorem drain_voltage_that_reaches_threshold (sP sD sS sB vg vt qq sT vzero : ℝ) (hsP : 0 < sP) (hsD : 0 < sD) (hsS : 0 < sS)
    (hsB : 0 < sB) (hvg : 0 < vg) (hvt : 0 < vt) (esT : sT = sP + sD + sS + sB)
    (evzero : vzero = sP / sT * vg - qq / sT - vt) :
    sP / (sP + sD + sS + sB) * vg + sD / (sP + sD + sS + sB) * ((-vzero) / (sD / sT)) - qq / (sP + sD + sS + sB) = vt := by
  subst evzero esT
  field_simp
  ring

/-- At vg = (sT·vt + qq − sD·vd)/sP the voltage from source to floating gate equals the threshold vt. -/
theorem threshold_seen_from_control_gate (sP sD sS sB vd vt qq sT : ℝ) (hsP : 0 < sP) (hsD : 0 < sD) (hsS : 0 < sS) (hsB : 0 < sB)
    (hvd : 0 < vd) (hvt : 0 < vt) (esT : sT = sP + sD + sS + sB) :
    sP / (sP + sD + sS + sB) * ((sT * vt + qq - sD * vd) / sP) + sD / (sP + sD + sS + sB) * vd - qq / (sP + sD + sS + sB) = vt := by
  subst esT
  field_simp
  ring

/-- The derivative of the square-law saturation current with respect to vg is (sP/sT)·kk·(uu − vt). -/
theorem square_law_transconductance (sP sD sS sB vg vd kk vt qq sT uu : ℝ) (hsP : 0 < sP) (hsD : 0 < sD) (hsS : 0 < sS)
    (hsB : 0 < sB) (hvg : 0 < vg) (hvd : 0 < vd) (hkk : 0 < kk) (hvt : 0 < vt)
    (esT : sT = sP + sD + sS + sB) (euu : uu = sP / sT * vg + sD / sT * vd - qq / sT) :
    deriv (fun vg ↦ kk / 2 * (sP / (sP + sD + sS + sB) * vg + sD / (sP + sD + sS + sB) * vd - qq / (sP + sD + sS + sB) - vt) ^ 2) vg = sP / sT * kk * (uu - vt) := by
  subst euu esT
  have hder : HasDerivAt (fun vg ↦ kk / 2 * (sP / (sP + sD + sS + sB) * vg + sD / (sP + sD + sS + sB) * vd - qq / (sP + sD + sS + sB) - vt) ^ 2) _ vg :=
    ((((((hasDerivAt_id' _).const_mul (sP / (sP + sD + sS + sB))).add_const (sD / (sP + sD + sS + sB) * vd)).sub_const (qq / (sP + sD + sS + sB))).sub_const vt).fun_pow 2).const_mul (kk / 2)
  rw [hder.deriv]
  ring

/-- The derivative of the square-law saturation current with respect to vd is (sD/sT)·kk·(uu − vt). -/
theorem square_law_output_conductance (sP sD sS sB vg vd kk vt qq sT uu : ℝ) (hsP : 0 < sP) (hsD : 0 < sD) (hsS : 0 < sS)
    (hsB : 0 < sB) (hvg : 0 < vg) (hvd : 0 < vd) (hkk : 0 < kk) (hvt : 0 < vt)
    (esT : sT = sP + sD + sS + sB) (euu : uu = sP / sT * vg + sD / sT * vd - qq / sT) :
    deriv (fun vd ↦ kk / 2 * (sP / (sP + sD + sS + sB) * vg + sD / (sP + sD + sS + sB) * vd - qq / (sP + sD + sS + sB) - vt) ^ 2) vd = sD / sT * kk * (uu - vt) := by
  subst euu esT
  have hder : HasDerivAt (fun vd ↦ kk / 2 * (sP / (sP + sD + sS + sB) * vg + sD / (sP + sD + sS + sB) * vd - qq / (sP + sD + sS + sB) - vt) ^ 2) _ vd :=
    ((((((hasDerivAt_id' _).const_mul (sD / (sP + sD + sS + sB))).const_add (sP / (sP + sD + sS + sB) * vg)).sub_const (qq / (sP + sD + sS + sB))).sub_const vt).fun_pow 2).const_mul (kk / 2)
  rw [hder.deriv]
  ring

/-- For the square-law saturation current, the output conductance times va = (uu − vt)/(2·sD/sT) equals the current isq. -/
theorem square_law_output_conductance_times_early_voltage (sP sD sS sB vg vd kk vt qq sT uu isq va : ℝ) (hsP : 0 < sP) (hsD : 0 < sD)
    (hsS : 0 < sS) (hsB : 0 < sB) (hvg : 0 < vg) (hvd : 0 < vd) (hkk : 0 < kk) (hvt : 0 < vt)
    (esT : sT = sP + sD + sS + sB) (euu : uu = sP / sT * vg + sD / sT * vd - qq / sT)
    (eisq : isq = kk / 2 * (uu - vt) ^ 2) (eva : va = (uu - vt) / (2 * sD / sT)) :
    deriv (fun vd ↦ kk / 2 * (sP / (sP + sD + sS + sB) * vg + sD / (sP + sD + sS + sB) * vd - qq / (sP + sD + sS + sB) - vt) ^ 2) vd * va = isq := by
  subst eva eisq euu esT
  have hder : HasDerivAt (fun vd ↦ kk / 2 * (sP / (sP + sD + sS + sB) * vg + sD / (sP + sD + sS + sB) * vd - qq / (sP + sD + sS + sB) - vt) ^ 2) _ vd :=
    ((((((hasDerivAt_id' _).const_mul (sD / (sP + sD + sS + sB))).const_add (sP / (sP + sD + sS + sB) * vg)).sub_const (qq / (sP + sD + sS + sB))).sub_const vt).fun_pow 2).const_mul (kk / 2)
  rw [hder.deriv]
  grind

/-- For the square-law saturation current, the transconductance times the Early voltage va equals the current isq times the capacitance ratio sP/sD. -/
theorem square_law_transconductance_times_early_voltage (sP sD sS sB vg vd kk vt qq sT uu isq va : ℝ) (hsP : 0 < sP) (hsD : 0 < sD)
    (hsS : 0 < sS) (hsB : 0 < sB) (hvg : 0 < vg) (hvd : 0 < vd) (hkk : 0 < kk) (hvt : 0 < vt)
    (esT : sT = sP + sD + sS + sB) (euu : uu = sP / sT * vg + sD / sT * vd - qq / sT)
    (eisq : isq = kk / 2 * (uu - vt) ^ 2) (eva : va = (uu - vt) / (2 * sD / sT)) :
    deriv (fun vg ↦ kk / 2 * (sP / (sP + sD + sS + sB) * vg + sD / (sP + sD + sS + sB) * vd - qq / (sP + sD + sS + sB) - vt) ^ 2) vg * va = isq * sP / sD := by
  subst eva eisq euu esT
  have hder : HasDerivAt (fun vg ↦ kk / 2 * (sP / (sP + sD + sS + sB) * vg + sD / (sP + sD + sS + sB) * vd - qq / (sP + sD + sS + sB) - vt) ^ 2) _ vg :=
    ((((((hasDerivAt_id' _).const_mul (sP / (sP + sD + sS + sB))).add_const (sD / (sP + sD + sS + sB) * vd)).sub_const (qq / (sP + sD + sS + sB))).sub_const vt).fun_pow 2).const_mul (kk / 2)
  rw [hder.deriv]
  grind

/-- For the exponential law, the Early voltage, that is the current divided by the nonzero output conductance, equals ue/(sD/sT), independent of bias and stored charge. -/
theorem exponential_law_early_voltage (sP sD sS sB vg vd kk ue qq sT uu iex : ℝ) (hsP : 0 < sP) (hsD : 0 < sD) (hsS : 0 < sS)
    (hsB : 0 < sB) (hvg : 0 < vg) (hvd : 0 < vd) (hkk : 0 < kk) (hue : 0 < ue)
    (hne : deriv (fun vd ↦ kk * exp ((sP / (sP + sD + sS + sB) * vg + sD / (sP + sD + sS + sB) * vd - qq / (sP + sD + sS + sB)) / ue)) vd ≠ 0)
    (esT : sT = sP + sD + sS + sB) (euu : uu = sP / sT * vg + sD / sT * vd - qq / sT)
    (eiex : iex = kk * exp (uu / ue)) :
    iex / deriv (fun vd ↦ kk * exp ((sP / (sP + sD + sS + sB) * vg + sD / (sP + sD + sS + sB) * vd - qq / (sP + sD + sS + sB)) / ue)) vd = ue / (sD / sT) := by
  subst eiex euu esT
  have hder : HasDerivAt (fun vd ↦ kk * exp ((sP / (sP + sD + sS + sB) * vg + sD / (sP + sD + sS + sB) * vd - qq / (sP + sD + sS + sB)) / ue)) _ vd :=
    (((((hasDerivAt_id' _).const_mul (sD / (sP + sD + sS + sB))).const_add (sP / (sP + sD + sS + sB) * vg)).sub_const (qq / (sP + sD + sS + sB))).div_const ue).exp.const_mul kk
  rw [hder.deriv]
  field_simp

/-- For the exponential law, the transconductance divided by the nonzero output conductance equals sP/sD, independent of bias and stored charge. -/
theorem exponential_law_gain_is_capacitance_ratio (sP sD sS sB vg vd kk ue qq : ℝ) (hsP : 0 < sP) (hsD : 0 < sD) (hsS : 0 < sS)
    (hsB : 0 < sB) (hvg : 0 < vg) (hvd : 0 < vd) (hkk : 0 < kk) (hue : 0 < ue)
    (hne : deriv (fun vd ↦ kk * exp ((sP / (sP + sD + sS + sB) * vg + sD / (sP + sD + sS + sB) * vd - qq / (sP + sD + sS + sB)) / ue)) vd ≠ 0) :
    deriv (fun vg ↦ kk * exp ((sP / (sP + sD + sS + sB) * vg + sD / (sP + sD + sS + sB) * vd - qq / (sP + sD + sS + sB)) / ue)) vg / deriv (fun vd ↦ kk * exp ((sP / (sP + sD + sS + sB) * vg + sD / (sP + sD + sS + sB) * vd - qq / (sP + sD + sS + sB)) / ue)) vd = sP / sD := by
  have hder1 : HasDerivAt (fun vg ↦ kk * exp ((sP / (sP + sD + sS + sB) * vg + sD / (sP + sD + sS + sB) * vd - qq / (sP + sD + sS + sB)) / ue)) _ vg :=
    (((((hasDerivAt_id' _).const_mul (sP / (sP + sD + sS + sB))).add_const (sD / (sP + sD + sS + sB) * vd)).sub_const (qq / (sP + sD + sS + sB))).div_const ue).exp.const_mul kk
  have hder2 : HasDerivAt (fun vd ↦ kk * exp ((sP / (sP + sD + sS + sB) * vg + sD / (sP + sD + sS + sB) * vd - qq / (sP + sD + sS + sB)) / ue)) _ vd :=
    (((((hasDerivAt_id' _).const_mul (sD / (sP + sD + sS + sB))).const_add (sP / (sP + sD + sS + sB) * vg)).sub_const (qq / (sP + sD + sS + sB))).div_const ue).exp.const_mul kk
  rw [hder1.deriv, hder2.deriv]
  field_simp

end FloatingGateTransistorAsACurrent
